import Mathlib

/-!
# Thermionic-field leakage of a reverse-biased Schottky diode

Electrons tunnel from a metal into an n-type semiconductor through a triangular barrier, with WKB transmission, Boltzmann supply and no image force. Here mm is the effective mass, hb is ħ, Fq is qE (elementary charge times surface field), th is k_B·T, and ph is the barrier height.

At normal energy u below the barrier top, supply times transmission is proportional to exp(G), where G = u/th − Θ and the WKB exponent Θ grows as u^(3/2). G peaks at u = u* with height Λ = (hb·Fq)²/(24·mm·th³). Defining y by u = u*(1+y)² gives u/th = 3Λ(1+y)² and Θ = 2Λ(1+y)³.

When the peak lies well below the barrier top and well above the metal Fermi level, Laplace's method gives the leakage current density J ≈ C·Fq·√(mm·th)·exp(−ph/th + Λ), with C = q/((2π)^(3/2)·ħ²). These expressions are taken as given.
-/

open Real

namespace ThermionicFieldLeakageOfAReverse

/-- The scaled exponent G/Λ = 3(1+y)² − 2(1+y)³, the gain in supply minus the loss in transmission, equals 1 − 3y² − 2y³. -/
theorem scaled_exponent_expanded_about_peak (y : ℝ) :
    3 * (1 + y) ^ 2 - 2 * (1 + y) ^ 3 = 1 - 3 * y ^ 2 - 2 * y ^ 3 := by
  ring

/-- For positive mm, hb, Fq, th and ph, Fq times the derivative of ln(J/C) = ln(Fq·√(mm·th)) − ph/th + Λ with respect to Fq equals 1 + 2Λ. That is, the closed-form leakage has ∂ln J/∂ln E = 1 + 2Λ at fixed temperature, mass and barrier height. -/
theorem logarithmic_field_slope_of_leakage_formula (mm hb Fq th ph : ℝ) (hmm : 0 < mm) (hhb : 0 < hb) (hFq : 0 < Fq) (hth : 0 < th)
    (hph : 0 < ph) :
    Fq * deriv (fun Fq ↦ log (Fq * √(mm * th)) - ph / th + (hb * Fq) ^ 2 / (24 * mm * th ^ 3)) Fq = 1 + 2 * (hb * Fq) ^ 2 / (24 * mm * th ^ 3) := by
  have hder : HasDerivAt (fun Fq ↦ log (Fq * √(mm * th)) - ph / th + (hb * Fq) ^ 2 / (24 * mm * th ^ 3)) _ Fq :=
    ((((hasDerivAt_id' _).mul_const (√(mm * th))).log (by positivity)).sub_const (ph / th)).fun_add ((((hasDerivAt_id' _).const_mul hb).fun_pow 2).div_const (24 * mm * th ^ 3))
  rw [hder.deriv]
  field_simp
  ring

end ThermionicFieldLeakageOfAReverse
